import Mathlib

/-!
# Oscillating liquid over a wafer: wall value and momentum-to-impulse ratio of a trial profile

An incompressible Newtonian liquid of density rs and kinematic viscosity nus (dynamic viscosity rs·nus) flows laminarly along a fixed flat wafer at y = 0, without slip. Far away its velocity is Us·cos(th), with amplitude Us, phase th = 2π·fs·t at time t, and frequency fs in hertz. The velocity deficit is this outer velocity minus the local velocity. For any positive decay length d, consider the trial deficit Us·exp(−y/d)·cos(th − y/d).

During the half cycle of positive wall stress, this profile's momentum deficit per area grows by ΔM = √2·rs·Us·d, while the wafer receives the impulse per area J = √2·rs·nus·Us/(fs·π·d). The second theorem takes these two expressions as given. Momentum balance requires ΔM = J. All variables in the theorems are assumed positive.
-/

open Real

namespace OscillatingLiquidOverAWaferWall

/-- For any positive decay length d and positive phase th, the trial deficit at y = 0 equals the outer velocity Us·cos(th), as the no-slip condition requires. -/
theorem trial_deficit_at_wall_eq_outer_velocity (th d Us : ℝ) (hth : 0 < th) (hd : 0 < d) (hUs : 0 < Us) :
    Us * exp ((-0) / d) * cos (th - 0 / d) = Us * cos th := by
  norm_num

/-- The ratio of the momentum deficit change ΔM = √2·rs·Us·d to the wall impulse J = √2·rs·nus·Us/(fs·π·d) equals π·fs·d²/nus. -/
theorem momentum_change_to_impulse_ratio (d nus rs Us fs : ℝ) (hd : 0 < d) (hnus : 0 < nus) (hrs : 0 < rs) (hUs : 0 < Us)
    (hfs : 0 < fs) :
    √2 * rs * Us * d / (√2 * rs * nus * Us / (fs * π * d)) = π * fs * d ^ 2 / nus := by
  field_simp

end OscillatingLiquidOverAWaferWall
